import Mathlib

/-!
# Electron–phonon scattering in the variational treatment of metallic resistivity

Free electrons in a metal scatter from longitudinal Debye phonons in equilibrium. An electron with wave vector k absorbs a phonon of wave vector q and goes to k′ = k + q. In the theorems, q is the length of the phonon wave vector, y and yp are the electron energies before and after absorption, measured from the chemical potential m1, and kf is the wave number at which the electron energy equals m1. Thus k² = kf²(1 + y/m1), and likewise for k′ with yp.

The electron mass is ms, the reduced Planck constant hb, the volume Vol, and Boltzmann's constant times temperature kT. The squared matrix element for absorption is G·q/Vol times the phonon occupation number. The variational estimate of the electrical resistivity uses the trial function kₓ, whose squared change in a collision is q²/3 on averaging over directions.
-/

open Real

namespace ElectronPhononScatteringInTheVariational

/-- The squared length of yp·k′ − y·k, written out with the free-electron values of k² and k′², equals y·yp·q² plus (yp − y)²·kf²·(1 + (y + yp)/m1). -/
theorem sq_change_of_energy_weighted_wave_vector (y yp q kf m1 : ℝ) (hq : 0 < q) (hkf : 0 < kf) (hm1 : 0 < m1) :
    y ^ 2 * kf ^ 2 * (1 + y / m1) + yp ^ 2 * kf ^ 2 * (1 + yp / m1) - y * yp * (kf ^ 2 * (1 + y / m1) + kf ^ 2 * (1 + yp / m1) - q ^ 2) = y * yp * q ^ 2 + (yp - y) ^ 2 * kf ^ 2 * (1 + (y + yp) / m1) := by
  ring

/-- For the trial function kₓ, the factors of the scattering integral over q, apart from the phonon occupation number and the dimensionless integral over Fermi functions, multiply to G·ms²·q⁴/(6π³·hb⁵). The volume and kT cancel. -/
theorem electrical_scattering_integrand_prefactor (q G ms hb Vol kT : ℝ) (hq : 0 < q) (hG : 0 < G) (hms : 0 < ms) (hhb : 0 < hb)
    (hVol : 0 < Vol) (hkT : 0 < kT) :
    2 / (Vol * kT) * (Vol / (2 * π ^ 2)) * q ^ 2 * (2 * π * G * q / (hb * Vol)) * (Vol * ms ^ 2 / (4 * π ^ 2 * hb ^ 4 * q)) * kT * q ^ 2 / 3 = G * ms ^ 2 * q ^ 4 / (6 * π ^ 3 * hb ^ 5) := by
  field_simp
  ring

end ElectronPhononScatteringInTheVariational
